import Mathlib

/-!
# Temperature and pressure of hydrogen in a filled delivery line

A rigid line containing hydrogen is filled through a valve from a supply at constant pressure and temperature. The hydrogen is an ideal gas with constant heat capacities, no heat leaves it during the fill, and its kinetic energy in the supply is neglected. The gas in the line is mixed to a uniform temperature.

The pressure in the line is a before the fill, p during it and b at its end. The initial gas has temperature ti, the supply gas ts, and g is the ratio of the heat capacities at constant pressure and constant volume. The mixed gas has temperature tp at pressure p and tf at pressure b. The energy balance and the ideal-gas law give tp = g·ts/(1 + (a/p)(g·ts/ti − 1)), and tf likewise with b for p. After the fill the line is closed and cools at constant volume.
-/

open Real

namespace TemperatureAndPressureOfHydrogenIn

/-- The derivative of the mixed-gas temperature with respect to the line pressure p is (tp/p)(1 − tp/(g·ts)). -/
theorem deriv_mixed_temperature_wrt_pressure (a ti ts g p tp : ℝ) (ha : 0 < a) (hti : 0 < ti) (hts : 0 < ts) (hg : 0 < g) (hp : 0 < p)
    (hne : 1 + a / p * (g * ts / ti - 1) ≠ 0)
    (etp : tp = g * ts / (1 + a / p * (g * ts / ti - 1))) :
    deriv (fun p ↦ g * ts / (1 + a / p * (g * ts / ti - 1))) p = tp / p * (1 - tp / (g * ts)) := by
  subst etp
  have hder : HasDerivAt (fun p ↦ g * ts / (1 + a / p * (g * ts / ti - 1))) _ p :=
    (hasDerivAt_const _ (g * ts)).fun_div ((((hasDerivAt_const _ a).fun_div (hasDerivAt_id' _) (by positivity)).mul_const (g * ts / ti - 1)).const_add 1) hne
  rw [hder.deriv]
  grind

/-- The reciprocal of the final mixed temperature tf is the sum of 1/ti with weight a/b and 1/(g·ts) with weight 1 − a/b. -/
theorem inv_final_temperature_eq_weighted_sum (a b ti ts g tf : ℝ) (ha : 0 < a) (hb : 0 < b) (hti : 0 < ti) (hts : 0 < ts) (hg : 0 < g)
    (hne : 1 + a / b * (g * ts / ti - 1) ≠ 0) (hne1 : tf ≠ 0)
    (etf : tf = g * ts / (1 + a / b * (g * ts / ti - 1))) :
    1 / tf = a / b / ti + (1 - a / b) / (g * ts) := by
  subst etf
  field_simp
  ring

/-- If the initial gas and the supply are both at ts, and the closed line cools to ts after the fill, its pressure falls by (g − 1)(b − a)/g. -/
theorem pressure_drop_on_cooling_to_supply_temperature (a b ts g : ℝ) (ha : 0 < a) (hb : 0 < b) (hts : 0 < ts) (hg : 0 < g)
    (hne : g * ts / (1 + a / b * (g * ts / ts - 1)) ≠ 0)
    (hne1 : 1 + a / b * (g * ts / ts - 1) ≠ 0) :
    b - b * ts / (g * ts / (1 + a / b * (g * ts / ts - 1))) = (g - 1) * (b - a) / g := by
  field_simp
  ring

end TemperatureAndPressureOfHydrogenIn
